import Mathlib

/-!
# Field factor and dilute slope for ellipsoidal fillers in a dielectric film

A dielectric film consists of a host and randomly oriented ellipsoidal fillers. All permittivities are relative, real and scalar, and the field is quasi-static. Each filler is assumed to respond as if it lay in a homogeneous medium with the film's effective permittivity x, under the mean field of the film. The filler has permittivity b, and L is its depolarisation factor along a principal axis. The field factor x / (x + L (b − x)) is the ratio of the field inside the filler to the mean field, along that axis.

In the dilute limit the surrounding medium is the host, of permittivity a. The relative dilute slope is the derivative of the effective permittivity with respect to the filler volume fraction, at fraction zero, divided by a. It is evaluated for the idealised limit in which the filler permittivity is negligible against a and is set to 0.
-/

open Real

namespace FieldFactorAndDiluteSlopeFor

/-- The field factor equals 1 minus L (b − x) / x times itself. This is the equation for the field inside the filler along a principal axis, divided by the mean field. -/
theorem field_factor_satisfies_depolarisation_equation (b x L : ℝ) (hb : 0 < b) (hx : 0 < x) (hL : 0 < L) (hne : x + L * (b - x) ≠ 0) :
    x / (x + L * (b - x)) = 1 - L * (b - x) / x * (x / (x + L * (b - x))) := by
  field_simp
  ring

/-- The derivative of the field factor with respect to the effective permittivity x is L b / (x + L (b − x))². -/
theorem deriv_field_factor_wrt_effective_permittivity (b x L : ℝ) (hb : 0 < b) (hx : 0 < x) (hL : 0 < L) (hne : x + L * (b - x) ≠ 0)
    (hne1 : (x + L * (b - x)) ^ 2 ≠ 0) :
    deriv (fun x ↦ x / (x + L * (b - x))) x = L * b / (x + L * (b - x)) ^ 2 := by
  have hder : HasDerivAt (fun x ↦ x / (x + L * (b - x))) _ x :=
    (hasDerivAt_id' _).fun_div ((hasDerivAt_id' _).fun_add (((hasDerivAt_id' _).const_sub b).const_mul L)) hne
  rw [hder.deriv]
  ring

/-- For spheres of permittivity 0, with all three depolarisation factors equal to 1/3, the expression for the relative dilute slope equals −3/2. -/
theorem dilute_slope_spheres_zero_permittivity (a : ℝ) (ha : 0 < a) (hne : a + 1 / 3 * (0 - a) ≠ 0)
    (hne1 : a + (1 - 1 / 3) / 2 * (0 - a) ≠ 0) :
    (0 - a) / 3 * (a / (a + 1 / 3 * (0 - a)) + 2 * a / (a + (1 - 1 / 3) / 2 * (0 - a))) / a = (-3) / 2 := by
  grind

/-- For randomly oriented long needles of permittivity 0, with depolarisation factors 0 along the needle and 1/2 along each transverse axis, the expression for the relative dilute slope equals −5/3. -/
theorem dilute_slope_needles_zero_permittivity (a : ℝ) (ha : 0 < a) (hne : a + 0 * (0 - a) ≠ 0) (hne1 : a + (1 - 0) / 2 * (0 - a) ≠ 0) :
    (0 - a) / 3 * (a / (a + 0 * (0 - a)) + 2 * a / (a + (1 - 0) / 2 * (0 - a))) / a = (-5) / 3 := by
  grind

end FieldFactorAndDiluteSlopeFor
